import Mathlib

/-!
# Sound in a film on a substrate: running waves, leakage and reflection

A film with a free surface is perfectly bonded to a substrate filling a half-space. Both are homogeneous, linearly elastic and lossless, and carry longitudinal sound. Here x is the depth below the surface, t the time, rho0 the film's density and v0 its sound speed, so its modulus is C = rho0·v0². The downward particle velocity w and tensile stress σ obey Newton's law, rho0·∂w/∂t = ∂σ/∂x, and the time derivative of Hooke's law, ∂σ/∂t = C·∂w/∂x. Za = rho0·v0 is the film's impedance and Zb the substrate's. Continuity of velocity and stress gives the velocity reflection coefficient r = (Za − Zb)/(Za + Zb) and the transmission factor 1 + r. A running wave's energy flux is impedance times w². The symbols a and b are the particle velocities of the downward and upward waves at one point. All variables are taken positive.
-/

open Real

namespace SoundInAFilmOnA

/-- The downward wave with velocity w = sin³(t − x/v0) and stress σ = −rho0·v0·w satisfies Newton's law, rho0·∂w/∂t = ∂σ/∂x. -/
theorem downward_sine_cubed_wave_satisfies_newton_law (rho0 v0 x t : ℝ) (hrho0 : 0 < rho0) (hv0 : 0 < v0) (hx : 0 < x) (ht : 0 < t) :
    rho0 * deriv (fun t ↦ (sin (t - x / v0)) ^ 3) t = deriv (fun x ↦ (-rho0) * v0 * (sin (t - x / v0)) ^ 3) x := by
  have hder1 : HasDerivAt (fun t ↦ (sin (t - x / v0)) ^ 3) _ t :=
    ((hasDerivAt_id' _).sub_const (x / v0)).sin.fun_pow 3
  have hder2 : HasDerivAt (fun x ↦ (-rho0) * v0 * (sin (t - x / v0)) ^ 3) _ x :=
    ((((hasDerivAt_id' _).div_const v0).const_sub t).sin.fun_pow 3).const_mul ((-rho0) * v0)
  rw [hder1.deriv, hder2.deriv]
  field_simp

/-- The downward wave with velocity w = sin³(t − x/v0) and stress σ = −rho0·v0·w satisfies the time derivative of Hooke's law, ∂σ/∂t = rho0·v0²·∂w/∂x. -/
theorem downward_sine_cubed_wave_satisfies_hooke_law (rho0 v0 x t : ℝ) (hrho0 : 0 < rho0) (hv0 : 0 < v0) (hx : 0 < x) (ht : 0 < t) :
    deriv (fun t ↦ (-rho0) * v0 * (sin (t - x / v0)) ^ 3) t = rho0 * v0 ^ 2 * deriv (fun x ↦ (sin (t - x / v0)) ^ 3) x := by
  have hder1 : HasDerivAt (fun t ↦ (-rho0) * v0 * (sin (t - x / v0)) ^ 3) _ t :=
    (((hasDerivAt_id' _).sub_const (x / v0)).sin.fun_pow 3).const_mul ((-rho0) * v0)
  have hder2 : HasDerivAt (fun x ↦ (sin (t - x / v0)) ^ 3) _ x :=
    (((hasDerivAt_id' _).div_const v0).const_sub t).sin.fun_pow 3
  rw [hder1.deriv, hder2.deriv]
  field_simp

/-- The upward wave with velocity w = sin³(t + x/v0) and stress σ = +rho0·v0·w satisfies Newton's law, rho0·∂w/∂t = ∂σ/∂x. -/
theorem upward_sine_cubed_wave_satisfies_newton_law (rho0 v0 x t : ℝ) (hrho0 : 0 < rho0) (hv0 : 0 < v0) (hx : 0 < x) (ht : 0 < t) :
    rho0 * deriv (fun t ↦ (sin (t + x / v0)) ^ 3) t = deriv (fun x ↦ rho0 * v0 * (sin (t + x / v0)) ^ 3) x := by
  have hder1 : HasDerivAt (fun t ↦ (sin (t + x / v0)) ^ 3) _ t :=
    ((hasDerivAt_id' _).add_const (x / v0)).sin.fun_pow 3
  have hder2 : HasDerivAt (fun x ↦ rho0 * v0 * (sin (t + x / v0)) ^ 3) _ x :=
    ((((hasDerivAt_id' _).div_const v0).const_add t).sin.fun_pow 3).const_mul (rho0 * v0)
  rw [hder1.deriv, hder2.deriv]
  field_simp

/-- The fraction of the arriving energy flux that enters the substrate, Zb·(1 + r)²/Za, equals 4·Za·Zb/(Za + Zb)². -/
theorem transmitted_flux_fraction_in_terms_of_impedances (Za Zb : ℝ) (hZa : 0 < Za) (hZb : 0 < Zb) :
    Zb * (1 + (Za - Zb) / (Za + Zb)) ^ 2 / Za = 4 * Za * Zb / (Za + Zb) ^ 2 := by
  field_simp
  ring

/-- The transmitted fraction 4·Za·Zb/(Za + Zb)² equals 1 − r². -/
theorem transmitted_flux_fraction_eq_one_sub_reflection_squared (Za Zb : ℝ) (hZa : 0 < Za) (hZb : 0 < Zb) :
    4 * Za * Zb / (Za + Zb) ^ 2 = 1 - ((Za - Zb) / (Za + Zb)) ^ 2 := by
  field_simp
  ring

/-- For the velocity w = a + b and the stress σ = rho0·v0·(b − a), the acoustic energy density rho0·w²/2 + σ²/(2C) equals rho0·(a² + b²), with no cross term between the two waves. -/
theorem energy_density_cross_terms_cancel (rho0 v0 a b : ℝ) (hrho0 : 0 < rho0) (hv0 : 0 < v0) (ha : 0 < a) (hb : 0 < b) :
    rho0 * (a + b) ^ 2 / 2 + (rho0 * v0 * (b - a)) ^ 2 / (2 * rho0 * v0 ^ 2) = rho0 * (a ^ 2 + b ^ 2) := by
  field_simp
  ring

/-- Replacing the substrate impedance Zb by Za²/Zb turns the reflection coefficient r into −r. -/
theorem reciprocal_impedance_ratio_reverses_reflection_sign (Za Zb : ℝ) (hZa : 0 < Za) (hZb : 0 < Zb) :
    (Za - Za ^ 2 / Zb) / (Za + Za ^ 2 / Zb) = (-(Za - Zb)) / (Za + Zb) := by
  field_simp
  ring

end SoundInAFilmOnA
